import Mathlib

/-!
# Rise of an n-channel output transistor with fixed and bootstrapped gate

An n-channel transistor with its drain at the supply voltage charges a constant load capacitance C from 0. Its current is k·(overdrive)²/2 in saturation and k·(w·y − y²/2) in the linear regime, where k is the transconductance parameter and b = k/C. The overdrive is the gate voltage minus the output voltage and the threshold voltage.

With the gate fixed at the supply, w0 is the overdrive at the release of the output and t the time since then.

For the bootstrap, the gate is charged to V0 at zero output and then isolated. Cb connects it to the output, Cp to ground; o is the output voltage.

An ideal bootstrap (Cp → 0) keeps the overdrive at a constant w. Here y is the error (supply minus output voltage), x the error at which the rise counts as finished, and t the time since the end of saturation.
-/

open Real

namespace RiseOfAnNChannelOutput

/-- With the gate fixed at the supply, the overdrive w0/(1 + b·w0·t/2) satisfies the load equation in saturation: its time derivative is −b/2 times its square. -/
theorem fixed_gate_overdrive_satisfies_saturation_equation (t b w0 : ℝ) (ht : 0 < t) (hb : 0 < b) (hw0 : 0 < w0) :
    deriv (fun t ↦ w0 / (1 + b * w0 * t / 2)) t = (-b) * (w0 / (1 + b * w0 * t / 2)) ^ 2 / 2 := by
  have hder : HasDerivAt (fun t ↦ w0 / (1 + b * w0 * t / 2)) _ t :=
    (hasDerivAt_const _ w0).fun_div ((((hasDerivAt_id' _).const_mul (b * w0)).div_const 2).const_add 1) (by positivity)
  rw [hder.deriv]
  field_simp
  ring

/-- The gate voltage V0 + o·Cb/(Cb + Cp) satisfies charge conservation on the isolated gate node. -/
theorem bootstrapped_gate_voltage_conserves_charge (Cb Cp V0 o : ℝ) (hCb : 0 < Cb) (hCp : 0 < Cp) (hV0 : 0 < V0) (ho : 0 < o) :
    Cb * (V0 + o * Cb / (Cb + Cp) - o) + Cp * (V0 + o * Cb / (Cb + Cp)) = (Cb + Cp) * V0 := by
  field_simp
  ring

/-- The charge that the output delivers to its side of Cb while rising from 0 to o equals o times the series capacitance of Cb and Cp. -/
theorem bootstrap_load_charge_eq_series_capacitance (Cb Cp V0 o : ℝ) (hCb : 0 < Cb) (hCp : 0 < Cp) (hV0 : 0 < V0) (ho : 0 < o) :
    Cb * (o - (V0 + o * Cb / (Cb + Cp))) + Cb * V0 = o * Cb * Cp / (Cb + Cp) := by
  field_simp
  ring

/-- The reciprocal of w·y − y²/2, the linear-regime current divided by k, splits into partial fractions in the error y. -/
theorem inverse_linear_current_partial_fractions (y w : ℝ) (hy : 0 < y) (hw : 0 < w) (hne : w * y - y ^ 2 / 2 ≠ 0) (hne1 : 2 * w - y ≠ 0) :
    1 / (w * y - y ^ 2 / 2) = (1 / y + 1 / (2 * w - y)) / w := by
  grind

/-- The error 2w/(1 + exp(b·w·t)) satisfies the load equation in the linear regime: its time derivative is −b·(w·y − y²/2), with y the error itself. -/
theorem settling_waveform_satisfies_linear_regime_equation (w t b : ℝ) (hw : 0 < w) (ht : 0 < t) (hb : 0 < b) :
    deriv (fun t ↦ 2 * w / (1 + exp (b * w * t))) t = (-b) * (w * (2 * w / (1 + exp (b * w * t))) - (2 * w / (1 + exp (b * w * t))) ^ 2 / 2) := by
  have hder : HasDerivAt (fun t ↦ 2 * w / (1 + exp (b * w * t))) _ t :=
    (hasDerivAt_const _ (2 * w)).fun_div (((hasDerivAt_id' _).const_mul (b * w)).exp.const_add 1) (by positivity)
  rw [hder.deriv]
  field_simp
  ring

/-- Halving the final error x multiplies (2w − x)/x, the argument of the logarithm in the settling time, by (4w − x)/(2w − x). -/
theorem settling_log_argument_ratio_for_halved_error (w x : ℝ) (hw : 0 < w) (hx : 0 < x) (hne : (2 * w - x) / x ≠ 0) (hne1 : 2 * w - x ≠ 0) :
    (2 * w - x / 2) / (x / 2) / ((2 * w - x) / x) = (4 * w - x) / (2 * w - x) := by
  field_simp
  ring

/-- The factor (4w − x)/(2w − x), by which halving the final error changes the argument of the logarithm, equals 2 + x/(2w − x). -/
theorem halved_error_ratio_eq_two_add_remainder (w x : ℝ) (hw : 0 < w) (hx : 0 < x) (hne : 2 * w - x ≠ 0) :
    (4 * w - x) / (2 * w - x) = 2 + x / (2 * w - x) := by
  grind

end RiseOfAnNChannelOutput
